import Mathlib

/-!
# Expected distance between SRAM power-up fingerprints at three positions

An SRAM array that is powered up without being written holds a pattern of bits. Two chips of one design are compared at three positions. The bit at the first, second and third position is 1 with probability p1, p2 and p3, respectively, the same on both chips, and all bits are independent. Pb is the mean of these three probabilities, and Wb is their variance over the positions, the mean of the squared deviations from Pb. The fractional Hamming distance of the two chips is the number of positions at which their bits differ, divided by three. Its expected value is 2 · (p1 · (1 − p1) + p2 · (1 − p2) + p3 · (1 − p3)) / 3.
-/

open Real

namespace ExpectedDistanceBetweenSramPowerUp

/-- For three positions, the expected fractional Hamming distance equals 2 · Pb · (1 − Pb) − 2 · Wb, so it depends on the power-up probabilities only through their mean and variance. -/
theorem expected_distance_eq_mean_and_variance (p1 p2 p3 Pb Wb : ℝ) (ePb : Pb = (p1 + p2 + p3) / 3)
    (eWb : Wb = ((p1 - Pb) ^ 2 + (p2 - Pb) ^ 2 + (p3 - Pb) ^ 2) / 3) :
    2 * (p1 * (1 - p1) + p2 * (1 - p2) + p3 * (1 - p3)) / 3 = 2 * Pb * (1 - Pb) - 2 * Wb := by
  subst eWb ePb
  ring

/-- The expression 2 · Pb · (1 − Pb) − 2 · Wb equals one half minus twice the sum of the variance Wb and the squared shift of the mean Pb from one half. -/
theorem mean_variance_form_eq_half_sub_spread_and_shift (p1 p2 p3 Pb Wb : ℝ) (ePb : Pb = (p1 + p2 + p3) / 3)
    (eWb : Wb = ((p1 - Pb) ^ 2 + (p2 - Pb) ^ 2 + (p3 - Pb) ^ 2) / 3) :
    2 * Pb * (1 - Pb) - 2 * Wb = 1 / 2 - 2 * (Wb + (Pb - 1 / 2) ^ 2) := by
  subst eWb ePb
  ring

end ExpectedDistanceBetweenSramPowerUp
